import Mathlib

/-!
# Film reflectance and thickness from two maxima

A plane wave in air, polarised perpendicular to the plane of incidence, meets a flat lossless film on a substrate at angle θ to the normal. The film index n is real, depends on wavelength and lies between 1 and the real, constant substrate index. The amplitude reflection coefficients of the top face (from air to film) and the bottom face (from film to substrate) are then both negative; a1 and b1 are their absolute values. The cosine of the phase added by one round trip in the film is y, taken here as positive. The film thickness is found from two reflectance maxima at the vacuum wavelengths p1 and p2, where p1 is the longer. The values of √(n² − sin²θ) at p1 and p2 are u1 and u2.
-/

open Real

namespace FilmReflectanceAndThicknessFromTwo

/-- The derivative of the film's reflectance with respect to the cosine y of the round-trip phase, at fixed a1 and b1, is 2·a1·b1·(1 − a1²)·(1 − b1²) / (1 + a1²·b1² + 2·a1·b1·y)². -/
theorem deriv_reflectance_wrt_cos_round_trip_phase (a1 b1 y : ℝ) (ha1 : 0 < a1) (hb1 : 0 < b1) (hy : 0 < y) :
    deriv (fun y ↦ (a1 ^ 2 + b1 ^ 2 + 2 * a1 * b1 * y) / (1 + a1 ^ 2 * b1 ^ 2 + 2 * a1 * b1 * y)) y = 2 * a1 * b1 * (1 - a1 ^ 2) * (1 - b1 ^ 2) / (1 + a1 ^ 2 * b1 ^ 2 + 2 * a1 * b1 * y) ^ 2 := by
  have hder : HasDerivAt (fun y ↦ (a1 ^ 2 + b1 ^ 2 + 2 * a1 * b1 * y) / (1 + a1 ^ 2 * b1 ^ 2 + 2 * a1 * b1 * y)) _ y :=
    (((hasDerivAt_id' _).const_mul (2 * a1 * b1)).const_add (a1 ^ 2 + b1 ^ 2)).fun_div (((hasDerivAt_id' _).const_mul (2 * a1 * b1)).const_add (1 + a1 ^ 2 * b1 ^ 2)) (by positivity)
  rw [hder.deriv]
  ring

/-- The difference u2/p2 − u1/p1 is the sum of two terms. One is the mean of u1 and u2 times the difference of the reciprocal wavelengths, 1/p2 − 1/p1, and the other is half the change u2 − u1 times the sum of the reciprocal wavelengths. -/
theorem thickness_denominator_eq_mean_term_add_dispersion_term (u1 u2 p1 p2 : ℝ) (hu1 : 0 < u1) (hu2 : 0 < u2) (hp1 : 0 < p1) (hp2 : 0 < p2) :
    u2 / p2 - u1 / p1 = (u1 + u2) / 2 * (1 / p2 - 1 / p1) + (u2 - u1) / 2 * (1 / p1 + 1 / p2) := by
  ring

end FilmReflectanceAndThicknessFromTwo
